import Mathlib

/-!
# Capacitance of a round pad above a grounded plane

A thin round pad of radius r lies parallel to an unbounded grounded plane at distance s, in a uniform dielectric of permittivity ε. The premise is Kirchhoff's formula for two equal, thin, coaxial discs of radius r at a distance d much smaller than r. Without its vanishing terms, it gives their mutual capacitance divided by ε as πr²/d + r(log(16πr/d) − 1), where log is the natural logarithm. By symmetry, the plane midway between oppositely charged discs is at zero potential, so the pad has twice the capacitance of two discs at distance d = 2s. The ratio of radius to distance is u = r/s. In terms of it, the pad's capacitance divided by εr is πu + 2(log(8πu) − 1).
-/

open Real

namespace CapacitanceOfARoundPadAbove

/-- Twice Kirchhoff's expression for two discs at distance 2s equals the parallel-plate term πr²/s times the edge factor 1 + (2s/(πr))(log(8πr/s) − 1). -/
theorem twice_disc_pair_capacitance_eq_plate_term_times_edge_factor (r s : ℝ) (hr : 0 < r) (hs : 0 < s) :
    2 * (π * r ^ 2 / (2 * s) + r * (log (16 * π * r / (2 * s)) - 1)) = π * r ^ 2 / s * (1 + 2 * s / (π * r) * (log (8 * π * r / s) - 1)) := by
  field_simp
  ring

/-- The derivative of the pad's capacitance in units of εr with respect to the radius-to-distance ratio u, multiplied by u, is πu + 2. -/
theorem ratio_mul_deriv_scaled_pad_capacitance (u : ℝ) (hu : 0 < u) :
    u * deriv (fun u ↦ π * u + 2 * (log (8 * π * u) - 1)) u = π * u + 2 := by
  have hder : HasDerivAt (fun u ↦ π * u + 2 * (log (8 * π * u) - 1)) _ u :=
    ((hasDerivAt_id' _).const_mul π).fun_add (((((hasDerivAt_id' _).const_mul (8 * π)).log (by positivity)).sub_const 1).const_mul 2)
  rw [hder.deriv]
  field_simp

end CapacitanceOfARoundPadAbove
